import Mathlib

/-!
# Debye-Hückel osmotic pressure of dilute K₂SO₄ and its fit with an unknown gauge gain

Dilute K₂SO₄ is modelled as point ions in a uniform dielectric. Linearised Poisson-Boltzmann theory supplies the premise f = −κ³/(12π), the excess free energy density times β = 1/(k_BT); κ is the inverse screening length. Here l is the Bjerrum length, n1 and n2 are the K⁺ and SO₄²⁻ number densities, and n = Nf/V, with Nf formula units in volume V, so κ² = 4πl(n1+4·n2) = 24πl·n. In the first theorem only, t is β, l·t is the Bjerrum length, and n is Σρᵢzᵢ² (number densities ρᵢ, charge numbers zᵢ).

Osmotic pressure readings P, with gauge gain g at concentrations c, are fitted by y = g − u·x, where y = P/(3RTc) and x = √(c/c₀). With v and xx the weighted means of y and x, g = v + u·xx. The deficit D = u/g is one minus the osmotic coefficient at reference concentration c₀.
-/

open Real

namespace DebyeHCkelOsmoticPressureOf

/-- With κ² = 4π·l·t·n and l independent of temperature, β ∂f/∂β = −κ³/(8π). This is β times the excess energy density. -/
theorem excess_energy_density (l n t : ℝ) (hl : 0 < l) (hn : 0 < n) (ht : 0 < t) :
    t * deriv (fun t ↦ (-(√(4 * π * l * t * n)) ^ 3) / (12 * π)) t = (-(√(4 * π * l * t * n)) ^ 3) / (8 * π) := by
  have hder : HasDerivAt (fun t ↦ (-(√(4 * π * l * t * n)) ^ 3) / (12 * π)) _ t :=
    (((((hasDerivAt_id' _).const_mul (4 * π * l)).mul_const n).sqrt (by positivity)).fun_pow 3).fun_neg.div_const (12 * π)
  rw [hder.deriv]
  grind

/-- The derivative of f with respect to the K⁺ density at fixed sulfate density, which is ln γ₊, equals −lκ/2. -/
theorem log_activity_coefficient_potassium (l n1 n2 : ℝ) (hl : 0 < l) (hn1 : 0 < n1) (hn2 : 0 < n2) :
    deriv (fun n1 ↦ (-(√(4 * π * l * (n1 + 4 * n2))) ^ 3) / (12 * π)) n1 = (-l) * √(4 * π * l * (n1 + 4 * n2)) / 2 := by
  have hder : HasDerivAt (fun n1 ↦ (-(√(4 * π * l * (n1 + 4 * n2))) ^ 3) / (12 * π)) _ n1 :=
    (((((hasDerivAt_id' _).add_const (4 * n2)).const_mul (4 * π * l)).sqrt (by positivity)).fun_pow 3).fun_neg.div_const (12 * π)
  rw [hder.deriv]
  field_simp
  ring

/-- The derivative of f with respect to the SO₄²⁻ density at fixed potassium density, which is ln γ₋, equals −4lκ/2. -/
theorem log_activity_coefficient_sulfate (l n1 n2 : ℝ) (hl : 0 < l) (hn1 : 0 < n1) (hn2 : 0 < n2) :
    deriv (fun n2 ↦ (-(√(4 * π * l * (n1 + 4 * n2))) ^ 3) / (12 * π)) n2 = (-4) * l * √(4 * π * l * (n1 + 4 * n2)) / 2 := by
  have hder : HasDerivAt (fun n2 ↦ (-(√(4 * π * l * (n1 + 4 * n2))) ^ 3) / (12 * π)) _ n2 :=
    ((((((hasDerivAt_id' _).const_mul 4).const_add n1).const_mul (4 * π * l)).sqrt (by positivity)).fun_pow 3).fun_neg.div_const (12 * π)
  rw [hder.deriv]
  field_simp
  ring

/-- At a fixed number of formula units, −∂(Vf)/∂V = −κ³/(24π). This is β times the excess osmotic pressure. -/
theorem excess_osmotic_pressure (l V Nf : ℝ) (hl : 0 < l) (hV : 0 < V) (hNf : 0 < Nf) :
    -deriv (fun V ↦ (-V) * (√(24 * π * l * Nf / V)) ^ 3 / (12 * π)) V = (-(√(24 * π * l * Nf / V)) ^ 3) / (24 * π) := by
  have hder : HasDerivAt (fun V ↦ (-V) * (√(24 * π * l * Nf / V)) ^ 3 / (12 * π)) _ V :=
    ((hasDerivAt_id' _).fun_neg.fun_mul ((((hasDerivAt_const _ (24 * π * l * Nf)).fun_div (hasDerivAt_id' _) (by positivity)).sqrt (by positivity)).fun_pow 3)).div_const (12 * π)
  rw [hder.deriv]
  grind

/-- Dividing −κ³/(24π) by the total ion density 3n gives −lκ/3. This is φ − 1, where φ is the osmotic coefficient. -/
theorem osmotic_coefficient_minus_one (l n : ℝ) (hl : 0 < l) (hn : 0 < n) :
    (-(√(24 * π * l * n)) ^ 3) / (24 * π * 3 * n) = (-l) * √(24 * π * l * n) / 3 := by
  grind

/-- One third of the derivative of f with respect to the salt density n, which is ln γ±, equals −lκ. -/
theorem log_mean_activity_coefficient (l n : ℝ) (hl : 0 < l) (hn : 0 < n) :
    deriv (fun n ↦ (-(√(24 * π * l * n)) ^ 3) / (12 * π)) n / 3 = (-l) * √(24 * π * l * n) := by
  have hder : HasDerivAt (fun n ↦ (-(√(24 * π * l * n)) ^ 3) / (12 * π)) _ n :=
    ((((hasDerivAt_id' _).const_mul (24 * π * l)).sqrt (by positivity)).fun_pow 3).fun_neg.div_const (12 * π)
  rw [hder.deriv]
  field_simp
  ring

/-- With φ − 1 = −lκ/3, the derivative of n(φ − 1) with respect to n equals −lκ/2. -/
theorem gibbs_duhem_osmotic_side (l n : ℝ) (hl : 0 < l) (hn : 0 < n) :
    deriv (fun n ↦ (-n) * l * √(24 * π * l * n) / 3) n = (-l) * √(24 * π * l * n) / 2 := by
  have hder : HasDerivAt (fun n ↦ (-n) * l * √(24 * π * l * n) / 3) _ n :=
    (((hasDerivAt_id' _).fun_neg.mul_const l).fun_mul (((hasDerivAt_id' _).const_mul (24 * π * l)).sqrt (by positivity))).div_const 3
  rw [hder.deriv]
  field_simp
  rw [Real.sq_sqrt (by positivity)]
  ring

/-- With ln γ± = −lκ, n times the derivative of ln γ± with respect to n equals −lκ/2. -/
theorem gibbs_duhem_activity_side (l n : ℝ) (hl : 0 < l) (hn : 0 < n) :
    n * deriv (fun n ↦ (-l) * √(24 * π * l * n)) n = (-l) * √(24 * π * l * n) / 2 := by
  have hder : HasDerivAt (fun n ↦ (-l) * √(24 * π * l * n)) _ n :=
    (((hasDerivAt_id' _).const_mul (24 * π * l)).sqrt (by positivity)).const_mul (-l)
  rw [hder.deriv]
  grind

/-- At fixed means v and xx, the derivative of the deficit D = u/(v + u·xx) with respect to u, the negative of the fitted slope, is (1 − xx·D)/g. -/
theorem deficit_derivative_wrt_negative_slope (u v xx : ℝ) (hu : 0 < u) (hv : 0 < v) (hxx : 0 < xx) :
    deriv (fun u ↦ u / (v + u * xx)) u = (1 - xx * u / (v + u * xx)) / (v + u * xx) := by
  have hder : HasDerivAt (fun u ↦ u / (v + u * xx)) _ u :=
    (hasDerivAt_id' _).fun_div (((hasDerivAt_id' _).mul_const xx).const_add v) (by positivity)
  rw [hder.deriv]
  field_simp

/-- At fixed u and xx, the derivative of the deficit D = u/(v + u·xx) with respect to v, the weighted mean of the reduced pressure y, is −D/g. -/
theorem deficit_derivative_wrt_mean_reduced_pressure (u v xx : ℝ) (hu : 0 < u) (hv : 0 < v) (hxx : 0 < xx) :
    deriv (fun v ↦ u / (v + u * xx)) v = (-(u / (v + u * xx))) / (v + u * xx) := by
  have hder : HasDerivAt (fun v ↦ u / (v + u * xx)) _ v :=
    (hasDerivAt_const _ u).fun_div ((hasDerivAt_id' _).add_const (u * xx)) (by positivity)
  rw [hder.deriv]
  field_simp
  ring

end DebyeHCkelOsmoticPressureOf
